import Mathlib

/-!
# Space charge and a comparison function for the field in a GaN:Fe layer

Electrons are injected at x = 0 into a GaN:Fe layer of thickness L and permittivity ε. Fe acceptors (density N_Fe) trap them; shallow donors (density N_D < N_Fe) stay ionised. With N_t = N_Fe − N_D, m = n/N_t is the scaled free electron density n, d = N_D/N_t, and nn = n₁/N_t, where n₁ is the free density at which half the acceptors are filled. The filled fraction is m/(m + nn).

The current density J is pure drift with velocity v_s·F/(F + F_s), where F is the potential gradient, zero at x = 0. In units of F_L = q·N_t·L/ε (q the elementary charge), F is compared with a function u of z = x/L. Its coefficients are a = 1 + k and cb = k·F_s/F_L, with k = J/(q·v_s·N_t).
-/

open Real

namespace SpaceChargeAndAComparisonFunction

/-- The free and trapped electron density minus the donor density, in units of N_t, equals 1 for full traps plus the free density m, minus the density (1 + d)·nn/(m + nn) of empty traps. -/
theorem space_charge_eq_full_traps_add_free_sub_empty_traps (m nn d : ℝ) (hm : 0 < m) (hnn : 0 < nn) (hd : 0 < d) :
    m + (1 + d) * m / (m + nn) - d = 1 + m - (1 + d) * nn / (m + nn) := by
  field_simp
  ring

/-- For the comparison function u = a·z + √(2·cb·z), the derivative with respect to z minus a + cb/u equals cb·a·z/(u·√(2·cb·z)). -/
theorem comparison_function_slope_difference (z a cb u : ℝ) (hz : 0 < z) (ha : 0 < a) (hcb : 0 < cb) (eu : u = a * z + √(2 * cb * z)) :
    deriv (fun z ↦ a * z + √(2 * cb * z)) z - a - cb / u = cb * a * z / (u * √(2 * cb * z)) := by
  subst eu
  have hder : HasDerivAt (fun z ↦ a * z + √(2 * cb * z)) _ z :=
    ((hasDerivAt_id' _).const_mul a).fun_add (((hasDerivAt_id' _).const_mul (2 * cb)).sqrt (by positivity))
  rw [hder.deriv]
  field_simp
  ring

end SpaceChargeAndAComparisonFunction
